import Mathlib

/-!
# RC delay of an inverter with stacked nanosheets

Each of the two transistors of an inverter contains n stacked sheets, with n treated as a positive real number. A conducting sheet is a linear resistor r, and the sheets of one transistor are in parallel. A resistance R0, shared by these sheets and independent of n, lies in series with them; the node between has no capacitance. The output node carries the capacitance CL + n·cs to constant potentials, where CL is independent of n and cs is the contribution of one sheet in each transistor. The input switches abruptly at time t = 0, after which only one transistor conducts. On the falling edge, the output voltage starts at the supply voltage V0. The RC delay tau is the total resistance r/n + R0 times the output capacitance.
-/

open Real

namespace RcDelayOfAnInverterWith

/-- For the output voltage V0·exp(−t/tau), the output capacitance times the time derivative of the voltage equals minus the voltage divided by the total resistance. -/
theorem exponential_decay_satisfies_discharge_equation (r R0 CL cs n t V0 tau : ℝ) (hr : 0 < r) (hR0 : 0 < R0) (hCL : 0 < CL) (hcs : 0 < cs)
    (hn : 0 < n) (ht : 0 < t) (hV0 : 0 < V0) (etau : tau = (r / n + R0) * (CL + n * cs)) :
    (CL + n * cs) * deriv (fun t ↦ V0 * exp ((-t) / ((r / n + R0) * (CL + n * cs)))) t = (-V0) * exp ((-t) / tau) / (r / n + R0) := by
  subst etau
  have hder : HasDerivAt (fun t ↦ V0 * exp ((-t) / ((r / n + R0) * (CL + n * cs)))) _ t :=
    ((hasDerivAt_id' _).fun_neg.div_const ((r / n + R0) * (CL + n * cs))).exp.const_mul V0
  rw [hder.deriv]
  field_simp

/-- The RC delay is the sum of two terms independent of the sheet number, r·cs and R0·CL, a term r·CL/n inversely proportional to it, and a term R0·cs·n proportional to it. -/
theorem delay_eq_constant_falling_and_rising_terms (r R0 CL cs n tau : ℝ) (hr : 0 < r) (hR0 : 0 < R0) (hCL : 0 < CL) (hcs : 0 < cs)
    (hn : 0 < n) (etau : tau = (r / n + R0) * (CL + n * cs)) :
    tau = r * cs + R0 * CL + r * CL / n + R0 * cs * n := by
  subst etau
  field_simp
  ring

/-- The logarithmic derivative of the RC delay with respect to the sheet number, d ln tau / d ln n, equals the sheets' share of the output capacitance minus their share of the total resistance. -/
theorem log_derivative_of_delay_eq_capacitance_share_sub_resistance_share (r R0 CL cs n : ℝ) (hr : 0 < r) (hR0 : 0 < R0) (hCL : 0 < CL) (hcs : 0 < cs) (hn : 0 < n) :
    n * deriv (fun n ↦ log ((r / n + R0) * (CL + n * cs))) n = (-(r / n)) / (r / n + R0) + n * cs / (CL + n * cs) := by
  have hder : HasDerivAt (fun n ↦ log ((r / n + R0) * (CL + n * cs))) _ n :=
    ((((hasDerivAt_const _ r).fun_div (hasDerivAt_id' _) (by positivity)).add_const R0).fun_mul (((hasDerivAt_id' _).mul_const cs).const_add CL)).log (by positivity)
  rw [hder.deriv]
  field_simp
  ring

/-- Going from n to n + 1 sheets changes the RC delay by R0·cs − r·CL/(n·(n + 1)). -/
theorem delay_change_on_adding_one_sheet (r R0 CL cs n tau : ℝ) (hr : 0 < r) (hR0 : 0 < R0) (hCL : 0 < CL) (hcs : 0 < cs)
    (hn : 0 < n) (etau : tau = (r / n + R0) * (CL + n * cs)) :
    (r / (n + 1) + R0) * (CL + (n + 1) * cs) - tau = R0 * cs - r * CL / (n * (n + 1)) := by
  subst etau
  field_simp
  ring

end RcDelayOfAnInverterWith
